import Mathlib

/-!
# Two algebraic steps for the heat flow in a harmonic trap with a randomly jumping centre

A massless Brownian particle, with friction coefficient γ and white thermal noise, sits in a harmonic trap of stiffness κ. The trap centre λ jumps between +a and −a, leaving either position at rate r. At particle position x the potential energy is κ(x − λ)²/2.

The Harada–Sasa equality gives the heat flow into the bath as a frequency integral of the violation of the fluctuation–dissipation relation. Here the violation is proportional to ω²/((ω² + ω_c²)(ω² + ν²)), where ω_c = κ/γ is the relaxation rate in the trap and ν = 2r is the decay rate of the centre's autocorrelation. The heat flow can be checked against the work done by the jumps.

In the theorems, w is the angular frequency ω, p is ω_c, nn is ν, ka is κ, aa is a (half the jump distance), and z is x.
-/

open Real

namespace TwoAlgebraicStepsForTheHeat

/-- For positive ω, ν and ω_c, the frequency dependence ω²/((ω² + ω_c²)(ω² + ν²)) of the violation, multiplied by ω_c² − ν², equals ω_c²/(ω² + ω_c²) − ν²/(ω² + ν²). -/
theorem violation_spectrum_partial_fractions (w nn p : ℝ) (hw : 0 < w) (hnn : 0 < nn) (hp : 0 < p) :
    (p ^ 2 - nn ^ 2) * w ^ 2 / ((w ^ 2 + p ^ 2) * (w ^ 2 + nn ^ 2)) = p ^ 2 / (w ^ 2 + p ^ 2) - nn ^ 2 / (w ^ 2 + nn ^ 2) := by
  field_simp
  ring

/-- When the trap centre jumps from +a to −a at fixed particle position x, the potential energy changes by κ(x + a)²/2 − κ(x − a)²/2 = 2κxa. -/
theorem potential_energy_change_at_centre_jump (ka aa z : ℝ) (hka : 0 < ka) (haa : 0 < aa) :
    ka * (z + aa) ^ 2 / 2 - ka * (z - aa) ^ 2 / 2 = 2 * ka * z * aa := by
  ring

end TwoAlgebraicStepsForTheHeat
